import Mathlib

/-!
# Linearized effective field of a perpendicular macrospin with damping-like torque and a field along the current

A uniform magnetization has its easy axis along z and anisotropy field B_k. The current and a constant field B_x point along x. The spin polarization is along y, and the torque is purely damping-like, with strength B_DL. In the theorems, u = B_x/B_k > 0 and d = B_DL/B_k.

The magnetization direction is m = (cos q sin p, sin q, cos q cos p), where p is the angle from z towards x and q is the tilt out of the xz plane towards y. In units of B_k, the effective field b = u x̂ + m_z ẑ + d ŷ × m has components

b_x = u + d cos q cos p, b_y = 0, b_z = cos q cos p − d cos q sin p.

The theorems differentiate its projections along increasing p and increasing q:

b_p = b_x cos p − b_z sin p,
b_q = −b_x sin q sin p − b_z sin q cos p.
-/

open Real

namespace LinearizedEffectiveFieldOfAPerpendicular

/-- At q = 0, the derivative of the field component b_q with respect to the out-of-plane tilt q is −(cos²p + u sin p), whatever the torque d. -/
theorem out_of_plane_stiffness_independent_of_torque (u p d : ℝ) (hu : 0 < u) :
    deriv (fun q ↦ (-(u + d * (cos q * cos p))) * sin q * sin p - (cos q * cos p - d * (cos q * sin p)) * sin q * cos p) 0 = -((cos p) ^ 2 + u * sin p) := by
  have hder : HasDerivAt (fun q ↦ (-(u + d * (cos q * cos p))) * sin q * sin p - (cos q * cos p - d * (cos q * sin p)) * sin q * cos p) _ 0 :=
    ((((((hasDerivAt_id' _).cos.mul_const (cos p)).const_mul d).const_add u).fun_neg.fun_mul (hasDerivAt_id' _).sin).mul_const (sin p)).fun_sub (((((hasDerivAt_id' _).cos.mul_const (cos p)).fun_sub (((hasDerivAt_id' _).cos.mul_const (sin p)).const_mul d)).fun_mul (hasDerivAt_id' _).sin).mul_const (cos p))
  rw [hder.deriv]
  simp
  ring

/-- At q = 0, the derivative of the in-plane field component b_p with respect to the out-of-plane tilt q is zero. -/
theorem in_plane_field_stationary_under_out_of_plane_tilt (u p d : ℝ) (hu : 0 < u) :
    deriv (fun q ↦ (u + d * (cos q * cos p)) * cos p - (cos q * cos p - d * (cos q * sin p)) * sin p) 0 = 0 := by
  have hder : HasDerivAt (fun q ↦ (u + d * (cos q * cos p)) * cos p - (cos q * cos p - d * (cos q * sin p)) * sin p) _ 0 :=
    (((((hasDerivAt_id' _).cos.mul_const (cos p)).const_mul d).const_add u).mul_const (cos p)).fun_sub ((((hasDerivAt_id' _).cos.mul_const (cos p)).fun_sub (((hasDerivAt_id' _).cos.mul_const (sin p)).const_mul d)).mul_const (sin p))
  rw [hder.deriv]
  norm_num

/-- For a magnetization in the xz plane (q = 0), the derivative of the out-of-plane field component b_q with respect to the in-plane angle p is zero. -/
theorem out_of_plane_field_unchanged_by_in_plane_rotation (u p d : ℝ) (hu : 0 < u) :
    deriv (fun p ↦ (-(u + d * (cos 0 * cos p))) * sin 0 * sin p - (cos 0 * cos p - d * (cos 0 * sin p)) * sin 0 * cos p) p = 0 := by
  have hder : HasDerivAt (fun p ↦ (-(u + d * (cos 0 * cos p))) * sin 0 * sin p - (cos 0 * cos p - d * (cos 0 * sin p)) * sin 0 * cos p) _ p :=
    ((((((hasDerivAt_id' _).cos.const_mul (cos 0)).const_mul d).const_add u).fun_neg.mul_const (sin 0)).fun_mul (hasDerivAt_id' _).sin).fun_sub (((((hasDerivAt_id' _).cos.const_mul (cos 0)).fun_sub (((hasDerivAt_id' _).sin.const_mul (cos 0)).const_mul d)).mul_const (sin 0)).fun_mul (hasDerivAt_id' _).cos)
  rw [hder.deriv]
  norm_num

end LinearizedEffectiveFieldOfAPerpendicular
